import Mathlib

/-!
# Series resistance in DLTS: sensitivity of the measured capacitance and its null

In deep-level transient spectroscopy (DLTS), trap emission slightly changes a junction capacitance cc. The junction, in series with a constant resistance r, is measured in sinusoidal steady state at angular frequency w. The sensitivity is the derivative of the capacitance reading with respect to cc. The following three expressions are taken as given.

Without leakage, a parallel-mode meter reads cc/(1+y²), where y = w·r·cc.

With leakage conductance g across the junction, the sensitivity is ((1+r·g)²−y²)/((1+r·g)²+y²)².

If the resistor is a semiconductor slab's neutral part, with depletion-edge motion and displacement current included, the sensitivity is (1−(1−2·rfrac)·z²)/(1+z²)², where rfrac is depletion width divided by slab thickness and z = y/(1−rfrac).

Further, ca and cb are two junction capacitances, and d is the relative change ΔC/cc from the final value cc. All variables in the theorems are assumed positive.
-/

open Real

namespace SeriesResistanceInDltsSensitivityOf

/-- At fixed frequency and series resistance, the derivative of the reading cc/(1+y²) with respect to the junction capacitance is (1−y²)/(1+y²)², where y = w·r·cc. -/
theorem deriv_capacitance_reading (w r cc : ℝ) (hw : 0 < w) (hr : 0 < r) (hcc : 0 < cc) :
    deriv (fun cc ↦ cc / (1 + (w * r * cc) ^ 2)) cc = (1 - (w * r * cc) ^ 2) / (1 + (w * r * cc) ^ 2) ^ 2 := by
  have hder : HasDerivAt (fun cc ↦ cc / (1 + (w * r * cc) ^ 2)) _ cc :=
    (hasDerivAt_id' _).fun_div ((((hasDerivAt_id' _).const_mul (w * r)).fun_pow 2).const_add 1) (by positivity)
  rw [hder.deriv]
  ring

/-- The two quotient-rule terms, 1/(1+y²) from the numerator of the reading and −2y²/(1+y²)² from its denominator, add up to the sensitivity (1−y²)/(1+y²)². -/
theorem quotient_rule_terms_combine_to_sensitivity (y : ℝ) (hy : 0 < y) :
    1 / (1 + y ^ 2) - 2 * y ^ 2 / (1 + y ^ 2) ^ 2 = (1 - y ^ 2) / (1 + y ^ 2) ^ 2 := by
  field_simp
  ring

/-- For junction capacitances ca and cb, the readings differ by (ca−cb)(1−ya·yb)/((1+ya²)(1+yb²)), where ya = w·r·ca and yb = w·r·cb. -/
theorem reading_difference_for_finite_step (w r ca cb : ℝ) (hw : 0 < w) (hr : 0 < r) (hca : 0 < ca) (hcb : 0 < cb) :
    ca / (1 + (w * r * ca) ^ 2) - cb / (1 + (w * r * cb) ^ 2) = (ca - cb) * (1 - w ^ 2 * r ^ 2 * ca * cb) / ((1 + (w * r * ca) ^ 2) * (1 + (w * r * cb) ^ 2)) := by
  field_simp
  ring

/-- Starting from y = 1, where the reading is cc/2, raising the junction capacitance to cc·(1+d) with d > 0 changes the reading by exactly −cc·d²/(2(2+2d+d²)). -/
theorem reading_change_at_null (cc d : ℝ) (hcc : 0 < cc) (hd : 0 < d) :
    cc * (1 + d) / (1 + (1 + d) ^ 2) - cc / 2 = (-cc) * d ^ 2 / (2 * (2 + 2 * d + d ^ 2)) := by
  field_simp
  ring

/-- The numerator (1+r·g)²−y² of the sensitivity with leakage equals the leakage-free numerator 1−y² plus r·g·(2+r·g). -/
theorem sensitivity_numerator_with_leakage (r g y : ℝ) (hr : 0 < r) (hg : 0 < g) (hy : 0 < y) :
    (1 + r * g) ^ 2 - y ^ 2 = 1 - y ^ 2 + r * g * (2 + r * g) := by
  ring

/-- For rfrac ≠ 1, the numerator of the slab's sensitivity, multiplied by (1−rfrac)², equals (1−2·rfrac)(1−y²) + rfrac². -/
theorem scaled_slab_sensitivity_numerator (y rfrac : ℝ) (hy : 0 < y) (hrfrac : 0 < rfrac) (hne : 1 - rfrac ≠ 0) :
    (1 - rfrac) ^ 2 * (1 - (1 - 2 * rfrac) * (y / (1 - rfrac)) ^ 2) = (1 - 2 * rfrac) * (1 - y ^ 2) + rfrac ^ 2 := by
  field_simp
  ring

end SeriesResistanceInDltsSensitivityOf
